import Mathlib

/-!
# Dissolution of a gas column in a blind via

Ideal gas at constant pressure in a blind via dissolves into degassed liquid, which fills the via to depth x at time t. Henry equilibrium holds at the meniscus, the concentration at the mouth is fixed, and the diffusivity Ds is constant. The parameter es is the meniscus concentration minus the mouth concentration, divided by the gas-phase molar concentration. Quasi-steady diffusion gives x·dx/dt = Ds·es.

To include storage and plug flow, the normalized concentration drop from the meniscus is approximated by ξ + aa·ξ(1−ξ), with amplitude aa and ξ the distance from the meniscus divided by x. With p = x·(dx/dt)/Ds, the gas balance gives p = es·(1+aa), and a weighted integral of the diffusion equation gives the amplitude equation (x²/(12·Ds))·d(aa)/dt = p/6 − aa. In the constant-amplitude solution, aa is astar and p is pstar.
-/

open Real

namespace DissolutionOfAGasColumnIn

/-- For positive t, Ds and es, the meniscus depth x = √(2·Ds·es·t) satisfies the quasi-steady equation x·dx/dt = Ds·es. -/
theorem sqrt_depth_solves_quasi_steady_equation (t Ds es : ℝ) (ht : 0 < t) (hDs : 0 < Ds) (hes : 0 < es) :
    √(2 * Ds * es * t) * deriv (fun t ↦ √(2 * Ds * es * t)) t = Ds * es := by
  have hder : HasDerivAt (fun t ↦ √(2 * Ds * es * t)) _ t :=
    ((hasDerivAt_id' _).const_mul (2 * Ds * es)).sqrt (by positivity)
  rw [hder.deriv]
  field_simp

/-- For positive es ≠ 6, the values astar = es/(6 − es) and pstar = es/(1 − es/6) satisfy astar = pstar/6, so the right side of the amplitude equation vanishes. -/
theorem constant_amplitude_is_stationary (es astar pstar : ℝ) (hes : 0 < es) (hne : 6 - es ≠ 0) (hne1 : 1 - es / 6 ≠ 0)
    (eastar : astar = es / (6 - es)) (epstar : pstar = es / (1 - es / 6)) :
    astar = pstar / 6 := by
  subst epstar eastar
  field_simp

/-- For positive es ≠ 6, the values astar = es/(6 − es) and pstar = es/(1 − es/6) satisfy the gas balance es·(1 + astar) = pstar. -/
theorem constant_amplitude_satisfies_gas_balance (es astar pstar : ℝ) (hes : 0 < es) (hne : 6 - es ≠ 0) (hne1 : 1 - es / 6 ≠ 0)
    (eastar : astar = es / (6 - es)) (epstar : pstar = es / (1 - es / 6)) :
    es * (1 + astar) = pstar := by
  subst epstar eastar
  field_simp
  ring

/-- For positive es and aa, and with p = es·(1 + aa), the expression 12·(p/6 − aa)/p that the amplitude equation gives for x·d(aa)/dx equals 2 − 12·aa/(es·(1 + aa)). -/
theorem amplitude_rate_in_depth_simplifies (es aa : ℝ) (hes : 0 < es) (haa : 0 < aa) :
    12 * (es * (1 + aa) / 6 - aa) / (es * (1 + aa)) = 2 - 12 * aa / (es * (1 + aa)) := by
  field_simp
  ring

/-- For positive es ≠ 6, the derivative with respect to aa of 2 − 12·aa/(es·(1 + aa)), the expression for x·d(aa)/dx, equals −12·(1 − es/6)²/es at astar = es/(6 − es). -/
theorem amplitude_rate_derivative_at_constant_amplitude (es astar : ℝ) (hes : 0 < es) (hne : 6 - es ≠ 0) (hne1 : es * (1 + astar) ≠ 0)
    (eastar : astar = es / (6 - es)) :
    deriv (fun aa ↦ 2 - 12 * aa / (es * (1 + aa))) astar = (-12) * (1 - es / 6) ^ 2 / es := by
  subst eastar
  have hder : HasDerivAt (fun aa ↦ 2 - 12 * aa / (es * (1 + aa))) _ (es / (6 - es)) :=
    (((hasDerivAt_id' _).const_mul 12).fun_div (((hasDerivAt_id' _).const_add 1).const_mul es) (by positivity)).const_sub 2
  rw [hder.deriv]
  field_simp
  ring

end DissolutionOfAGasColumnIn
